import Mathlib

/-!
# Scaled nonlinear susceptibility in the spherical random-bond–random-field model

Dipole variables Sᵢ with a spherical constraint ∑Sᵢ² = N have Gaussian random couplings (variance J²/N) and random fields (variance Δ > 0), in thermal equilibrium at large N. The mean dipole variable is P = χ₁E − χ₃E³ + …, with E an energy, and a₃ = χ₃/χ₁⁴.

qr is the order parameter q, the site average of ⟨Sᵢ⟩², at E = P = 0; dr is Δ/J², and r = dr/qr. These meanings require 0 < r < 2 on the curve considered here. At fixed dr, a₃ is stationary in qr where 4qr³ + 10dr·qr² + (3dr² − 2dr)qr + dr² = 0.

ch is χ₁ and aa is a₃, both taken positive. n is the number of dipoles per volume and p the moment of each. In laboratory units the polarisation is npP and the field E/p; the nonlinear susceptibility is minus the coefficient of the cubed field.
-/

open Real

namespace ScaledNonlinearSusceptibilityInTheSpherical

/-- For 0 < r < 2, the order parameter qr = r(2 − r)/(4 + 10r + 3r²) and the random-field strength dr = r·qr satisfy the cubic equation for stationary points of a₃. As an algebraic identity, this holds for every r > 0. -/
theorem parametric_curve_satisfies_stationarity_cubic (r qr dr : ℝ) (hr : 0 < r) (eqr : qr = r * (2 - r) / (4 + 10 * r + 3 * r ^ 2))
    (edr : dr = r * qr) :
    4 * qr ^ 3 + 10 * dr * qr ^ 2 + (3 * dr ^ 2 - 2 * dr) * qr + dr ^ 2 = 0 := by
  subst edr eqr
  field_simp
  ring

/-- The laboratory nonlinear susceptibility np⁴a₃χ₁⁴, divided by the fourth power of the laboratory linear susceptibility np²χ₁, equals a₃/(n³p⁴). -/
theorem scaled_susceptibility_in_laboratory_units (ch aa n p : ℝ) (hch : 0 < ch) (haa : 0 < aa) (hn : 0 < n) (hp : 0 < p) :
    n * p ^ 4 * aa * ch ^ 4 / (n * p ^ 2 * ch) ^ 4 = aa / (n ^ 3 * p ^ 4) := by
  field_simp

end ScaledNonlinearSusceptibilityInTheSpherical
